import Mathlib

/-!
# The Kisliuk sticking law for ammonia on clean and hydrogen-blocked Si(100)

Ammonia sticks to the dimers of a model Si(100) surface through a mobile precursor, trapped equally well over open and occupied dimers. Each dimer it visits is drawn independently, and the occupation stays constant during its walk. Over an open dimer it reacts with probability a or desorbs with probability d; over an occupied one, holding ammonia or hydrogen, it desorbs with probability f. Otherwise it hops.

The theorems take the resulting Kisliuk law, S/S₀ = (1 − q)/(1 − q + kk·q), as given. Here S is the sticking probability, S₀ its clean-surface value, q the fraction of dimers occupied by ammonia or hydrogen, and kk = f/(a + d) the Kisliuk parameter. The fraction b is blocked by hydrogen before exposure, and y is the fraction of initially open dimers filled by ammonia, so q = b + (1 − b)·y.
-/

open Real

namespace TheKisliukStickingLawForAmmonia

/-- For kk > 0, the derivative of the relative sticking probability S/S₀ with respect to the occupation q equals −kk at q = 0. -/
theorem relative_sticking_initial_slope (kk : ℝ) (hkk : 0 < kk) (hne : 1 - 0 + kk * 0 ≠ 0) :
    deriv (fun q ↦ (1 - q) / (1 - q + kk * q)) 0 = -kk := by
  have hder : HasDerivAt (fun q ↦ (1 - q) / (1 - q + kk * q)) _ 0 :=
    ((hasDerivAt_id' _).const_sub 1).fun_div (((hasDerivAt_id' _).const_sub 1).fun_add ((hasDerivAt_id' _).const_mul kk)) (by positivity)
  rw [hder.deriv]
  ring

/-- For kk > 0, the Kisliuk law gives S/S₀ = 1/2 at the occupation q = 1/(1 + kk). -/
theorem sticking_halved_at_occupation_one_over_one_plus_kk (kk : ℝ) (hkk : 0 < kk) (hne : 1 - 1 / (1 + kk) + kk * (1 / (1 + kk)) ≠ 0) :
    (1 - 1 / (1 + kk)) / (1 - 1 / (1 + kk) + kk * (1 / (1 + kk))) = 1 / 2 := by
  grind

/-- For positive q and kk and a nonzero denominator, S/S₀ minus the pure site-blocking value 1 − q equals (1 − kk)·q·(1 − q)/(1 − (1 − kk)·q). -/
theorem relative_sticking_deviation_from_site_blocking (q kk : ℝ) (hq : 0 < q) (hkk : 0 < kk) (hne : 1 - q + kk * q ≠ 0)
    (hne1 : 1 - (1 - kk) * q ≠ 0) :
    (1 - q) / (1 - q + kk * q) - (1 - q) = (1 - kk) * q * (1 - q) / (1 - (1 - kk) * q) := by
  grind

/-- For positive b, y and kk and nonzero denominators, S/S₀ at q = b + (1 − b)·y equals the factor (1 − b)/(1 − b + kk·b) times a Kisliuk law in y with parameter kk/(1 − b + kk·b). -/
theorem blocked_surface_obeys_rescaled_kisliuk_law (b y kk : ℝ) (hb : 0 < b) (hy : 0 < y) (hkk : 0 < kk)
    (hne : 1 - (b + (1 - b) * y) + kk * (b + (1 - b) * y) ≠ 0)
    (hne1 : 1 - y + kk / (1 - b + kk * b) * y ≠ 0) (hne2 : 1 - b + kk * b ≠ 0) :
    (1 - (b + (1 - b) * y)) / (1 - (b + (1 - b) * y) + kk * (b + (1 - b) * y)) = (1 - b) / (1 - b + kk * b) * (1 - y) / (1 - y + kk / (1 - b + kk * b) * y) := by
  grind

/-- For positive b and kk and a nonzero denominator, the relative loss of initial sticking caused by hydrogen blocking, 1 − S/S₀ at q = b, equals b·kk/(1 − b + kk·b). -/
theorem relative_loss_of_initial_sticking_from_blocking (b kk : ℝ) (hb : 0 < b) (hkk : 0 < kk) (hne : 1 - b + kk * b ≠ 0) :
    1 - (1 - b) / (1 - b + kk * b) = b * kk / (1 - b + kk * b) := by
  grind

end TheKisliukStickingLawForAmmonia
